import Mathlib

/-!
# Site and pair closure for H and Cl reacting on a silicon row

On an endless row of silicon surface sites, adjacent H and Cl atoms leave together as HCl, with rate constant k per adjacent pair. Atoms do not hop, adsorb or desorb. At time t = 0 the sites are filled independently, with coverage th (a fraction of sites) for each species.

Site closure treats neighbouring sites as independent. Pair closure treats the two neighbours of a site as independent once the state of that site is known.

In the solution without closure, E1 is the coverage of H at time t, equal to that of Cl, and E2 is the probability that a chosen site holds H and one chosen neighbour holds Cl. The factor phi = exp(−2·th·(1 − exp(−k·t))) is the fraction of the initial coverage that remains at time t.
-/

open Real

namespace SiteAndPairClosureForH

/-- The coverage th/(1 + 2·k·th·t) satisfies the rate equation of site closure: its time derivative is −2·k times its square. -/
theorem site_closure_coverage_satisfies_rate_equation (k t th : ℝ) (hk : 0 < k) (ht : 0 < t) (hth : 0 < th) :
    deriv (fun t ↦ th / (1 + 2 * k * th * t)) t = (-2) * k * (th / (1 + 2 * k * th * t)) ^ 2 := by
  have hder : HasDerivAt (fun t ↦ th / (1 + 2 * k * th * t)) _ t :=
    (hasDerivAt_const _ th).fun_div (((hasDerivAt_id' _).const_mul (2 * k * th)).const_add 1) (by positivity)
  rw [hder.deriv]
  field_simp
  ring

/-- The given expression for the H–Cl pair probability E2 satisfies the pair equation of pair closure: its time derivative is −k·E2 − 2·k·E2²/E1. -/
theorem pair_probability_satisfies_pair_closure_equation (k t th phi E1 E2 : ℝ) (hk : 0 < k) (ht : 0 < t) (hth : 0 < th)
    (ephi : phi = exp ((-2) * th * (1 - exp ((-k) * t)))) (eE1 : E1 = th * phi)
    (eE2 : E2 = th ^ 2 * exp ((-k) * t) * phi) :
    deriv (fun t ↦ th ^ 2 * exp ((-k) * t) * exp ((-2) * th * (1 - exp ((-k) * t)))) t = (-k) * E2 - 2 * k * E2 ^ 2 / E1 := by
  subst eE2 eE1 ephi
  have hder : HasDerivAt (fun t ↦ th ^ 2 * exp ((-k) * t) * exp ((-2) * th * (1 - exp ((-k) * t)))) _ t :=
    (((hasDerivAt_id' _).const_mul (-k)).exp.const_mul (th ^ 2)).fun_mul ((((hasDerivAt_id' _).const_mul (-k)).exp.const_sub 1).const_mul ((-2) * th)).exp
  rw [hder.deriv]
  field_simp
  ring

end SiteAndPairClosureForH
